import Mathlib

/-!
# Identities for Born scattering from Gaussian and square barriers

A spinless particle scatters elastically from a Gaussian potential Vs·exp(−r²/a²), or from a square potential equal to Vs for r < a and zero outside. All variables are positive, so both are barriers. Here ms is the rest mass, hb is ħ, k is the wave number, and E = hb²·k²/(2·ms) is the nonrelativistic kinetic energy.

The following first Born results are taken as given. The square barrier's amplitude is proportional to (sin x − x cos x)/x³, where x is a times the wave vector transfer. For ka ≫ 1 the total cross sections are π²·ms²·Vs²·a⁴/(2·hb⁴·k²) for the Gaussian barrier and 2π·ms²·Vs²·a⁴/(hb⁴·k²) for the square barrier.

For a relativistic particle obeying the Klein–Gordon equation, Wt is the total energy including rest energy, cs is the speed of light, and Vs is the local electrostatic potential energy.
-/

open Real

namespace IdentitiesForBornScatteringFromGaussian

/-- For x > 0, the numerator sin x − x cos x of the square barrier's Born amplitude has derivative x sin x. -/
theorem deriv_square_barrier_amplitude_numerator (x : ℝ) (hx : 0 < x) :
    deriv (fun x ↦ sin x - x * cos x) x = x * sin x := by
  have hder : HasDerivAt (fun x ↦ sin x - x * cos x) _ x :=
    (hasDerivAt_id' _).sin.fun_sub ((hasDerivAt_id' _).fun_mul (hasDerivAt_id' _).cos)
  rw [hder.deriv]
  ring

/-- The expression for the Gaussian barrier's Born cross section at ka ≫ 1 equals π²·ms·Vs²·a⁴/(4·hb²·E), where E = hb²·k²/(2·ms). -/
theorem gaussian_high_energy_cross_section_in_terms_of_energy (k a ms hb Vs : ℝ) (hk : 0 < k) (ha : 0 < a) (hms : 0 < ms) (hhb : 0 < hb) (hVs : 0 < Vs) :
    π ^ 2 * ms ^ 2 * Vs ^ 2 * a ^ 4 / (2 * hb ^ 4 * k ^ 2) = π ^ 2 * ms * Vs ^ 2 * a ^ 4 / (4 * hb ^ 2 * (hb ^ 2 * k ^ 2 / (2 * ms))) := by
  field_simp
  ring

/-- The expression for the square barrier's Born cross section at ka ≫ 1 equals π·ms·Vs²·a⁴/(hb²·E), where E = hb²·k²/(2·ms). -/
theorem square_barrier_high_energy_cross_section_in_terms_of_energy (k a ms hb Vs : ℝ) (hk : 0 < k) (ha : 0 < a) (hms : 0 < ms) (hhb : 0 < hb) (hVs : 0 < Vs) :
    2 * π * ms ^ 2 * Vs ^ 2 * a ^ 4 / (hb ^ 4 * k ^ 2) = π * ms * Vs ^ 2 * a ^ 4 / (hb ^ 2 * (hb ^ 2 * k ^ 2 / (2 * ms))) := by
  field_simp

/-- The squared local Klein–Gordon wave number ((Wt − Vs)² − ms²·cs⁴)/(hb·cs)² equals its value at zero potential minus 2/hb² times the relativistic mass Wt/cs² times the effective potential Vs·(1 − Vs/(2·Wt)). -/
theorem klein_gordon_local_wave_number_sq_eq_free_sub_potential_term (ms hb Vs Wt cs : ℝ) (hms : 0 < ms) (hhb : 0 < hb) (hVs : 0 < Vs) (hWt : 0 < Wt)
    (hcs : 0 < cs) :
    ((Wt - Vs) ^ 2 - ms ^ 2 * cs ^ 4) / (hb * cs) ^ 2 = (Wt ^ 2 - ms ^ 2 * cs ^ 4) / (hb * cs) ^ 2 - 2 * (Wt / cs ^ 2) / hb ^ 2 * Vs * (1 - Vs / (2 * Wt)) := by
  field_simp
  ring

end IdentitiesForBornScatteringFromGaussian
